import Mathlib

/-!
# Conducting area of a barrierless metal line from the temperature slope of its resistance

A straight, barrierless metal line has length Ls between voltage taps, conducting area As, and resistance equal to resistivity times length over area. The premises are a spherical Fermi surface, temperature-independent surface and grain-boundary parameters, and first order in the bulk mean free path lam. Near a side face with specular reflection probability p, an electron's effective path Λ obeys w·dΛ/dz + Λ/lam = 1, where z is depth and w the velocity's direction cosine along the inward normal.

Surfaces and grain boundaries add a constant size term kc to the bulk resistivity, taken as r0 + r1·t. Here t is temperature minus a reference temperature, r0 the bulk resistivity there, and r1 its temperature slope. Under free expansion, lengths scale by q = 1 + be·t, with be the linear expansion coefficient; Ls, As and kc are then reference values, and the size term becomes kc·q²/q.
-/

open Real

namespace ConductingAreaOfABarrierlessMetal

/-- For electrons moving away from a side face (w > 0), the effective path Λ(z) = lam·[1 − (1 − p)·exp(−z/(lam·w))] satisfies w·dΛ/dz + Λ/lam = 1 at every depth z > 0. -/
theorem side_face_profile_solves_path_equation (z w lam p : ℝ) (hz : 0 < z) (hw : 0 < w) (hlam : 0 < lam) (hp : 0 < p) :
    w * deriv (fun z ↦ lam * (1 - (1 - p) * exp ((-z) / (lam * w)))) z + 1 - (1 - p) * exp ((-z) / (lam * w)) = 1 := by
  have hder : HasDerivAt (fun z ↦ lam * (1 - (1 - p) * exp ((-z) / (lam * w)))) _ z :=
    ((((hasDerivAt_id' _).fun_neg.div_const (lam * w)).exp.const_mul (1 - p)).const_sub 1).const_mul lam
  rw [hder.deriv]
  field_simp
  ring

/-- Without thermal expansion, for the resistance R(t) = (r0 + r1·t + kc)·Ls/As, the length times the bulk resistivity slope divided by the resistance slope equals the conducting area: Ls·r1/(dR/dt) = As, whatever the positive size term kc. -/
theorem area_eq_length_mul_bulk_slope_div_resistance_slope (r0 r1 kc Ls As t : ℝ) (hr0 : 0 < r0) (hr1 : 0 < r1) (hkc : 0 < kc) (hLs : 0 < Ls)
    (hAs : 0 < As) (hne : deriv (fun t ↦ (r0 + r1 * t + kc) * Ls / As) t ≠ 0) :
    Ls * r1 / deriv (fun t ↦ (r0 + r1 * t + kc) * Ls / As) t = As := by
  have hder : HasDerivAt (fun t ↦ (r0 + r1 * t + kc) * Ls / As) _ t :=
    (((((hasDerivAt_id' _).const_mul r1).const_add r0).add_const kc).mul_const Ls).div_const As
  rw [hder.deriv]
  field_simp

/-- For a freely expanding line with resistance R(t) = (r0 + r1·t + kc·q²/q)·Ls·q/(As·q²), where q = 1 + be·t, the slope dR/dt at the reference temperature t = 0 is (Ls/As)·(r1 − be·r0). The size term kc does not appear in this slope. -/
theorem resistance_slope_with_thermal_expansion (r0 r1 kc be Ls As : ℝ) (hr0 : 0 < r0) (hr1 : 0 < r1) (hkc : 0 < kc) (hbe : 0 < be)
    (hLs : 0 < Ls) (hAs : 0 < As) (hne : As * (1 + be * 0) ^ 2 ≠ 0) (hne1 : 1 + be * 0 ≠ 0) :
    deriv (fun t ↦ (r0 + r1 * t + kc * (1 + be * t) ^ 2 / (1 + be * t)) * Ls * (1 + be * t) / (As * (1 + be * t) ^ 2)) 0 = Ls / As * (r1 - be * r0) := by
  have hder : HasDerivAt (fun t ↦ (r0 + r1 * t + kc * (1 + be * t) ^ 2 / (1 + be * t)) * Ls * (1 + be * t) / (As * (1 + be * t) ^ 2)) _ 0 :=
    ((((((hasDerivAt_id' _).const_mul r1).const_add r0).fun_add ((((((hasDerivAt_id' _).const_mul be).const_add 1).fun_pow 2).const_mul kc).fun_div (((hasDerivAt_id' _).const_mul be).const_add 1) (by positivity))).mul_const Ls).fun_mul (((hasDerivAt_id' _).const_mul be).const_add 1)).fun_div (((((hasDerivAt_id' _).const_mul be).const_add 1).fun_pow 2).const_mul As) (by positivity)
  rw [hder.deriv]
  field_simp
  ring

end ConductingAreaOfABarrierlessMetal
